import Mathlib

/-!
# Effect of write temperature on switching in a resistive memory cell

A resistive memory cell switches when an ion has crossed a gap in successive forward hops, each locked in once made. The voltage V drops uniformly across the gap, and each saddle lies midway between sites. The barrier is then E − g·V, and the mean switching time at temperature T is t·exp((E − g·V)/(b·T)).

Here E is the zero-field barrier, b the Boltzmann constant, and g the ion charge times the hop length divided by twice the gap width. The time t is the number of hops divided by the attempt frequency. The read voltage is v and the read temperature p; the write voltage is w and the write temperature T. The write pulse lasts s. The read and write exponents are (E − g·v)/(b·p) and (E − g·w)/(b·T).
-/

open Real

namespace EffectOfWriteTemperatureOnSwitching

/-- At fixed voltages and fixed read temperature, the derivative of the read exponent minus the write exponent with respect to the write temperature is (E − g·w)/(b·T²). -/
theorem deriv_exponent_difference_wrt_write_temperature (E T v w b g p : ℝ) (hE : 0 < E) (hT : 0 < T) (hv : 0 < v) (hw : 0 < w) (hb : 0 < b)
    (hg : 0 < g) (hp : 0 < p) :
    deriv (fun T ↦ (E - g * v) / (b * p) - (E - g * w) / (b * T)) T = (E - g * w) / (b * T ^ 2) := by
  have hder : HasDerivAt (fun T ↦ (E - g * v) / (b * p) - (E - g * w) / (b * T)) _ T :=
    ((hasDerivAt_const _ (E - g * w)).fun_div ((hasDerivAt_id' _).const_mul b) (by positivity)).const_sub ((E - g * v) / (b * p))
  rw [hder.deriv]
  field_simp
  ring

/-- The write voltage at which the mean switching time equals the pulse length s is (E − b·T·ln(s/t))/g. Its derivative with respect to the write temperature is −(b/g)·ln(s/t). -/
theorem deriv_write_voltage_limit_wrt_write_temperature (E t s T b g : ℝ) (hE : 0 < E) (ht : 0 < t) (hs : 0 < s) (hT : 0 < T) (hb : 0 < b)
    (hg : 0 < g) :
    deriv (fun T ↦ (E - b * T * log (s / t)) / g) T = (-b) / g * log (s / t) := by
  have hder : HasDerivAt (fun T ↦ (E - b * T * log (s / t)) / g) _ T :=
    ((((hasDerivAt_id' _).const_mul b).mul_const (log (s / t))).const_sub E).div_const g
  rw [hder.deriv]
  ring

end EffectOfWriteTemperatureOnSwitching
